import Mathlib

/-!
# Capillary pull-in of two wet elastic lines

Two long, parallel lines of height H and width w stand on a wafer with liquid filling the gap between them. Each is a linear elastic cantilever, clamped at its foot, with small slopes. The meniscus sits at the tips, and its Laplace pressure, the only load, bends the lines symmetrically towards each other.

t is the undeflected gap and d the deflection of each tip, so the tip gap is t − 2d. G = γ cos θ is the surface tension times the cosine of the contact angle, and the Laplace pressure is 2G/(t − 2d). Equilibrium requires d(t − 2d) = 3GH⁴/(Ew³), where E is the plane-strain modulus. With E_c = 24GH⁴/(w³t²) the critical modulus and E > E_c, a stands for √(1 − E_c/E).
-/

open Real

namespace CapillaryPullInOfTwoWet

/-- The derivative of d(t − 2d) with respect to the tip deflection d is zero at d = t/4, a quarter of the undeflected gap. -/
theorem deflection_gap_product_stationary_at_quarter_gap (t : ℝ) (ht : 0 < t) :
    deriv (fun d ↦ d * (t - 2 * d)) (t / 4) = 0 := by
  have hder : HasDerivAt (fun d ↦ d * (t - 2 * d)) _ (t / 4) :=
    (hasDerivAt_id' _).fun_mul (((hasDerivAt_id' _).const_mul 2).const_sub t)
  rw [hder.deriv]
  ring

/-- At the tip deflection d = t/4, the product of deflection and tip gap equals t²/8. -/
theorem deflection_gap_product_at_quarter_gap (t : ℝ) (ht : 0 < t) :
    t / 4 * (t - 2 * (t / 4)) = t ^ 2 / 8 := by
  ring

/-- The derivative of the Laplace pressure with respect to the tip deflection d is the pressure itself times 2/(t − 2d), provided the tip gap is not zero. -/
theorem laplace_pressure_slope (t G d : ℝ) (ht : 0 < t) (hG : 0 < G) (hd : 0 < d) (hne : t - 2 * d ≠ 0) :
    deriv (fun d ↦ 2 * G / (t - 2 * d)) d = 2 / (t - 2 * d) * (2 * G / (t - 2 * d)) := by
  have hder : HasDerivAt (fun d ↦ 2 * G / (t - 2 * d)) _ d :=
    (hasDerivAt_const _ (2 * G)).fun_div (((hasDerivAt_id' _).const_mul 2).const_sub t) hne
  rw [hder.deriv]
  field_simp
  ring

/-- At the tip deflection d = (t/4)(1 − a), the product of deflection and tip gap equals (1 − a²)t²/8. -/
theorem deflection_gap_product_at_smaller_root (t a : ℝ) (ht : 0 < t) (ha : 0 < a) :
    t / 4 * (1 - a) * (t - 2 * (t / 4) * (1 - a)) = (1 - a ^ 2) * t ^ 2 / 8 := by
  ring

/-- At the tip deflection d = (t/4)(1 + a), the product of deflection and tip gap equals (1 − a²)t²/8. -/
theorem deflection_gap_product_at_larger_root (t a : ℝ) (ht : 0 < t) (ha : 0 < a) :
    t / 4 * (1 + a) * (t - 2 * (t / 4) * (1 + a)) = (1 - a ^ 2) * t ^ 2 / 8 := by
  ring

end CapillaryPullInOfTwoWet
